import Mathlib

/-!
# Radiation friction and recoil of a molecule in thermal radiation

A two-level molecule with line frequency ν moves through isotropic Planck radiation at temperature T. Equipartition requires its momentum diffusion rate to equal 2Rk_BT, with R the friction coefficient.

In the aberration and Doppler theorems, b is the molecule's speed divided by c, and mu is the rest-frame cosine of the angle between a wave's direction of travel and the molecule's motion. The laboratory cosine is (mu+b)/(1+b·mu).

With z = hν/(k_BT), Planck's spectral energy density ρ is proportional to z³/(exp(z)−1) at fixed T; ρ′ means dρ/dν.

In the last theorem, b is instead the Boltzmann factor exp(−z), pp the momentum kick per absorption or stimulated emission, qq the kick per spontaneous emission, and pz = hν/c. With absorption rate W, the diffusion rate is taken as (W/3)[(1+b)pp²+(1−b)qq²], and 2Rk_BT as (2W/3)·pp·pz.
-/

open Real

namespace RadiationFrictionAndRecoilOfA

/-- The derivative of the laboratory direction cosine with respect to the rest-frame cosine mu is (1 − b²)/(1 + b·mu)². -/
theorem deriv_aberration_cosine (mu b : ℝ) (hb : 0 < b) (hne : 1 + b * mu ≠ 0) (hne1 : (1 + b * mu) ^ 2 ≠ 0) :
    deriv (fun mu ↦ (mu + b) / (1 + b * mu)) mu = (1 - b ^ 2) / (1 + b * mu) ^ 2 := by
  have hder : HasDerivAt (fun mu ↦ (mu + b) / (1 + b * mu)) _ mu :=
    ((hasDerivAt_id' _).add_const b).fun_div (((hasDerivAt_id' _).const_mul b).const_add 1) hne
  rw [hder.deriv]
  ring

/-- With γ = 1/√(1 − b²) and μ_L the laboratory cosine given by aberration, the Doppler factor γ(1 − b·μ_L) is the reciprocal of the Doppler factor γ(1 + b·mu). -/
theorem doppler_factors_reciprocal (mu b : ℝ) (hb : 0 < b) (hne : √(1 - b ^ 2) ≠ 0) (hne1 : 1 + b * mu ≠ 0) :
    (1 - b * (mu + b) / (1 + b * mu)) / √(1 - b ^ 2) = √(1 - b ^ 2) / (1 + b * mu) := by
  grind

/-- For z > 0, the Planck function f(z) = z³/(exp(z) − 1) satisfies z·(df/dz)/f = 3 − z/(1 − exp(−z)). The left side is νρ′/ρ. -/
theorem planck_spectrum_logarithmic_derivative (z : ℝ) (hz : 0 < z) (hne : z ^ 3 / (exp z - 1) ≠ 0) (hne1 : exp z - 1 ≠ 0)
    (hne2 : 1 - exp (-z) ≠ 0) :
    z * deriv (fun z ↦ z ^ 3 / (exp z - 1)) z / (z ^ 3 / (exp z - 1)) = 3 - z / (1 - exp (-z)) := by
  have hder : HasDerivAt (fun z ↦ z ^ 3 / (exp z - 1)) _ z :=
    ((hasDerivAt_id' _).fun_pow 3).fun_div ((hasDerivAt_id' _).exp.sub_const 1) hne1
  rw [hder.deriv]
  simp only [Real.exp_add, Real.exp_sub, Real.exp_neg]
  field_simp
  ring

/-- For z > 0, the Planck function f(z) = z³/(exp(z) − 1) satisfies f − (z/3)·df/dz = z·f/(3(1 − exp(−z))). The left side is the dimensionless form of the factor ρ − νρ′/3 in the friction coefficient. -/
theorem planck_friction_factor_closed_form (z : ℝ) (hz : 0 < z) (hne : exp z - 1 ≠ 0) (hne1 : 3 * (1 - exp (-z)) ≠ 0) :
    z ^ 3 / (exp z - 1) - z / 3 * deriv (fun z ↦ z ^ 3 / (exp z - 1)) z = z * (z ^ 3 / (exp z - 1)) / (3 * (1 - exp (-z))) := by
  have hder : HasDerivAt (fun z ↦ z ^ 3 / (exp z - 1)) _ z :=
    ((hasDerivAt_id' _).fun_pow 3).fun_div ((hasDerivAt_id' _).exp.sub_const 1) hne
  rw [hder.deriv]
  simp only [Real.exp_add, Real.exp_sub, Real.exp_neg]
  field_simp
  ring

/-- The difference between the momentum diffusion rate and 2Rk_BT, divided by W/3, is a linear function of the Boltzmann factor b, with constant term pp² + qq² − 2·pp·pz and slope pp² − qq². -/
theorem diffusion_minus_friction_linear_in_boltzmann_factor (b pp qq pz : ℝ) (hb : 0 < b) (hpp : 0 < pp) (hqq : 0 < qq) (hpz : 0 < pz) :
    (1 + b) * pp ^ 2 + (1 - b) * qq ^ 2 - 2 * pp * pz = pp ^ 2 + qq ^ 2 - 2 * pp * pz + b * (pp ^ 2 - qq ^ 2) := by
  ring

end RadiationFrictionAndRecoilOfA
